import Mathlib

/-!
# Velocity covariance and diffusion from electron jumps between two valleys

An electron jumps between two valleys of a semiconductor at constant rates that do not depend on the past: ra from valley 1 to valley 2, and rb from valley 2 to valley 1. The steady populations of valleys 1 and 2 are q1 and q2. P11 and P21 are the probabilities that the electron is in valley 1 at time t if it was in valley 1 or in valley 2, respectively, at time 0. The drift velocities along the force of the field are va in valley 1 and vb in valley 2. The intervalley diffusion coefficient at zero frequency is the integral of the drift-velocity covariance over t from 0 to ∞. Divided by (va − vb)², it is ra·rb/(ra + rb)³.
-/

open Real

namespace VelocityCovarianceAndDiffusionFromElectron

/-- For an electron that starts in valley 1, the probability q1 + q2·exp(−(ra + rb)t) of being in valley 1 satisfies the rate equation with loss at rate ra and gain at rate rb. -/
theorem valley_occupation_satisfies_rate_equation (ra rb t q1 q2 P11 : ℝ) (hra : 0 < ra) (hrb : 0 < rb) (ht : 0 < t)
    (eq1 : q1 = rb / (ra + rb)) (eq2 : q2 = ra / (ra + rb))
    (eP11 : P11 = q1 + q2 * exp ((-(ra + rb)) * t)) :
    deriv (fun t ↦ rb / (ra + rb) + ra / (ra + rb) * exp ((-(ra + rb)) * t)) t = (-ra) * P11 + rb * (1 - P11) := by
  subst eP11 eq2 eq1
  have hder : HasDerivAt (fun t ↦ rb / (ra + rb) + ra / (ra + rb) * exp ((-(ra + rb)) * t)) _ t :=
    (((hasDerivAt_id' _).const_mul (-(ra + rb))).exp.const_mul (ra / (ra + rb))).const_add (rb / (ra + rb))
  rw [hder.deriv]
  field_simp
  ring

/-- In the steady state, the covariance of the drift velocities at two times separated by t is q1·q2·(va − vb)²·exp(−(ra + rb)t). -/
theorem drift_velocity_covariance_decays_exponentially (ra rb t va vb q1 q2 P11 P21 : ℝ) (hra : 0 < ra) (hrb : 0 < rb) (ht : 0 < t)
    (hva : 0 < va) (hvb : 0 < vb) (eq1 : q1 = rb / (ra + rb)) (eq2 : q2 = ra / (ra + rb))
    (eP11 : P11 = q1 + q2 * exp ((-(ra + rb)) * t))
    (eP21 : P21 = q1 - q1 * exp ((-(ra + rb)) * t)) :
    q1 * va * (P11 * va + (1 - P11) * vb) + q2 * vb * (P21 * va + (1 - P21) * vb) - (q1 * va + q2 * vb) ^ 2 = q1 * q2 * (va - vb) ^ 2 * exp ((-(ra + rb)) * t) := by
  subst eP21 eP11 eq2 eq1
  field_simp
  ring

/-- The derivative of the zero-frequency intervalley diffusion coefficient, divided by (va − vb)², with respect to ra at fixed rb is rb·(rb − 2ra)/(ra + rb)⁴. -/
theorem deriv_scaled_diffusion_wrt_jump_rate (ra rb : ℝ) (hra : 0 < ra) (hrb : 0 < rb) :
    deriv (fun ra ↦ ra * rb / (ra + rb) ^ 3) ra = rb * (rb - 2 * ra) / (ra + rb) ^ 4 := by
  have hder : HasDerivAt (fun ra ↦ ra * rb / (ra + rb) ^ 3) _ ra :=
    ((hasDerivAt_id' _).mul_const rb).fun_div (((hasDerivAt_id' _).add_const rb).fun_pow 3) (by positivity)
  rw [hder.deriv]
  field_simp
  ring

/-- When ra is half of rb, the zero-frequency intervalley diffusion coefficient divided by (va − vb)² equals 4/(27·rb). -/
theorem scaled_diffusion_at_half_return_rate (rb : ℝ) (hrb : 0 < rb) :
    rb / 2 * rb / (rb / 2 + rb) ^ 3 = 4 / (27 * rb) := by
  field_simp
  ring

end VelocityCovarianceAndDiffusionFromElectron
